import Mathlib

/-!
# Radial stress in a wedge and displacements of a loaded straight edge

A flat, isotropic, linearly elastic plate in plane stress, without body forces, is loaded by a line force at a point of its rim. r is the distance from this contact and th the angle from the axis pointing into the plate.

For a wedge-shaped plate, S is the purely radial stress (tension positive), and A1 and B1 are the coefficients of cos th / r and sin th / r in it.

The displacements belong to a straight edge under a perpendicular force P per unit thickness, with small strains and with rotation and sideways translation set to zero. ur and ut are the radial and angular displacements, kk = 2P/(πE) with Young's modulus E, nu is Poisson's ratio, and r0 is the length that sets the rigid translation along the axis.
-/

open Real

namespace RadialStressInAWedgeAnd

/-- The radial stress S = (A1 cos th + B1 sin th)/r satisfies the radial equilibrium equation ∂S/∂r + S/r = 0. -/
theorem radial_stress_satisfies_radial_equilibrium (r th A1 B1 S : ℝ) (hr : 0 < r) (eS : S = (A1 * cos th + B1 * sin th) / r) :
    deriv (fun r ↦ (A1 * cos th + B1 * sin th) / r) r + S / r = 0 := by
  subst eS
  have hder : HasDerivAt (fun r ↦ (A1 * cos th + B1 * sin th) / r) _ r :=
    (hasDerivAt_const _ (A1 * cos th + B1 * sin th)).fun_div (hasDerivAt_id' _) (by positivity)
  rw [hder.deriv]
  ring

/-- The derivative of the radial displacement with respect to r, which is the radial strain, equals −kk cos th / r. -/
theorem radial_strain_from_displacement (r r0 kk nu th : ℝ) (hr : 0 < r) (hr0 : 0 < r0) (hkk : 0 < kk) (hnu : 0 < nu) :
    deriv (fun r ↦ (-kk) * cos th * log (r / r0) - (1 - nu) * kk / 2 * th * sin th) r = (-kk) * cos th / r := by
  have hder : HasDerivAt (fun r ↦ (-kk) * cos th * log (r / r0) - (1 - nu) * kk / 2 * th * sin th) _ r :=
    ((((hasDerivAt_id' _).div_const r0).log (by positivity)).const_mul ((-kk) * cos th)).sub_const ((1 - nu) * kk / 2 * th * sin th)
  rw [hder.deriv]
  field_simp

/-- The hoop strain, ur/r plus 1/r times the derivative of the angular displacement with respect to th, equals nu kk cos th / r. -/
theorem hoop_strain_from_displacements (r r0 kk nu th ur : ℝ) (hr : 0 < r) (hr0 : 0 < r0) (hkk : 0 < kk) (hnu : 0 < nu)
    (eur : ur = (-kk) * cos th * log (r / r0) - (1 - nu) * kk / 2 * th * sin th) :
    ur / r + deriv (fun th ↦ kk * sin th * log (r / r0) + (1 + nu) * kk / 2 * sin th - (1 - nu) * kk / 2 * th * cos th) th / r = nu * kk * cos th / r := by
  subst eur
  have hder : HasDerivAt (fun th ↦ kk * sin th * log (r / r0) + (1 + nu) * kk / 2 * sin th - (1 - nu) * kk / 2 * th * cos th) _ th :=
    ((((hasDerivAt_id' _).sin.const_mul kk).mul_const (log (r / r0))).fun_add ((hasDerivAt_id' _).sin.const_mul ((1 + nu) * kk / 2))).fun_sub (((hasDerivAt_id' _).const_mul ((1 - nu) * kk / 2)).fun_mul (hasDerivAt_id' _).cos)
  rw [hder.deriv]
  ring

/-- The shear strain in polar coordinates, computed from the radial and angular displacements, is zero. -/
theorem shear_strain_eq_zero (r r0 kk nu th ut : ℝ) (hr : 0 < r) (hr0 : 0 < r0) (hkk : 0 < kk) (hnu : 0 < nu)
    (eut : ut = kk * sin th * log (r / r0) + (1 + nu) * kk / 2 * sin th - (1 - nu) * kk / 2 * th * cos th) :
    deriv (fun th ↦ (-kk) * cos th * log (r / r0) - (1 - nu) * kk / 2 * th * sin th) th / r + deriv (fun r ↦ kk * sin th * log (r / r0) + (1 + nu) * kk / 2 * sin th - (1 - nu) * kk / 2 * th * cos th) r - ut / r = 0 := by
  subst eut
  have hder1 : HasDerivAt (fun th ↦ (-kk) * cos th * log (r / r0) - (1 - nu) * kk / 2 * th * sin th) _ th :=
    (((hasDerivAt_id' _).cos.const_mul (-kk)).mul_const (log (r / r0))).fun_sub (((hasDerivAt_id' _).const_mul ((1 - nu) * kk / 2)).fun_mul (hasDerivAt_id' _).sin)
  have hder2 : HasDerivAt (fun r ↦ kk * sin th * log (r / r0) + (1 + nu) * kk / 2 * sin th - (1 - nu) * kk / 2 * th * cos th) _ r :=
    (((((hasDerivAt_id' _).div_const r0).log (by positivity)).const_mul (kk * sin th)).add_const ((1 + nu) * kk / 2 * sin th)).sub_const ((1 - nu) * kk / 2 * th * cos th)
  rw [hder1.deriv, hder2.deriv]
  field_simp
  ring

/-- On the edge at th = π/2, the radial displacement is −(1 − nu) kk π/4 at every distance r from the contact. -/
theorem radial_displacement_on_straight_edge (r r0 kk nu : ℝ) (hr : 0 < r) (hr0 : 0 < r0) (hkk : 0 < kk) (hnu : 0 < nu) :
    (-kk) * cos (π / 2) * log (r / r0) - (1 - nu) * kk / 2 * (π / 2) * sin (π / 2) = (-(1 - nu)) * kk * π / 4 := by
  simp
  ring

end RadialStressInAWedgeAnd
